import Mathlib

/-!
# Gas cushion under an approaching disc: wall slip and second-order pressure

A flat disc of radius R approaches a parallel substrate at constant speed U through a thin layer of isothermal ideal gas. Inertia is neglected, and the rim is at ambient pressure p₀. Here hh is the gap, bb the slip length on both faces, mg the viscosity, Gp the radial pressure gradient ∂p/∂r, and zt the height above the substrate. The shifted gap is ss = hh+2·bb.

The following expressions are taken from lubrication theory. The radial velocity is v = −Gp/(2·mg)·(zt·(hh−zt)+bb·hh). The cube of the effective gap is Hc = hh²·(hh+6·bb), and the small parameter is ε = 3·mg·U·R²/(p₀·Hc). With x = r/R and nu = 3−6·bb/(hh+6·bb), the pressure expands as p/p₀ = 1+ε(1−x²)+ε²f₂+…, where f₂ = −(1−x²)²/2−(nu−1)(1−x²)(3−x²)/4. The central overpressure is p₀(ε−κε²+…), with compression coefficient κ = (3·nu−1)/4.
-/

open Real

namespace GasCushionUnderAnApproachingDisc

/-- For positive hh, bb, mg and Gp, the radial velocity at the substrate, zt = 0, equals bb times its derivative with respect to zt there. -/
theorem velocity_profile_satisfies_slip_at_substrate (hh bb mg Gp : ℝ) (hhh : 0 < hh) (hbb : 0 < bb) (hmg : 0 < mg) (hGp : 0 < Gp) :
    (-Gp) / (2 * mg) * (0 * (hh - 0) + bb * hh) = bb * deriv (fun zt ↦ (-Gp) / (2 * mg) * (zt * (hh - zt) + bb * hh)) 0 := by
  have hder : HasDerivAt (fun zt ↦ (-Gp) / (2 * mg) * (zt * (hh - zt) + bb * hh)) _ 0 :=
    (((hasDerivAt_id' _).fun_mul ((hasDerivAt_id' _).const_sub hh)).add_const (bb * hh)).const_mul ((-Gp) / (2 * mg))
  rw [hder.deriv]
  ring

/-- For positive hh, bb, mg and Gp, the radial velocity at the disc, zt = hh, equals −bb times its derivative with respect to zt there. -/
theorem velocity_profile_satisfies_slip_at_disc (hh bb mg Gp : ℝ) (hhh : 0 < hh) (hbb : 0 < bb) (hmg : 0 < mg) (hGp : 0 < Gp) :
    (-Gp) / (2 * mg) * (hh * (hh - hh) + bb * hh) = (-bb) * deriv (fun zt ↦ (-Gp) / (2 * mg) * (zt * (hh - zt) + bb * hh)) hh := by
  have hder : HasDerivAt (fun zt ↦ (-Gp) / (2 * mg) * (zt * (hh - zt) + bb * hh)) _ hh :=
    (((hasDerivAt_id' _).fun_mul ((hasDerivAt_id' _).const_sub hh)).add_const (bb * hh)).const_mul ((-Gp) / (2 * mg))
  rw [hder.deriv]
  ring

/-- At fixed slip length, −hh·Hc·d(1/Hc)/d(hh) = nu. That is, the derivative of ln(1/Hc) with respect to ln(hh) is −nu. -/
theorem log_log_slope_of_inverse_effective_gap_cubed (hh bb Hc nu : ℝ) (hhh : 0 < hh) (hbb : 0 < bb) (eHc : Hc = hh ^ 2 * (hh + 6 * bb))
    (enu : nu = 3 - 6 * bb / (hh + 6 * bb)) :
    (-hh) * deriv (fun hh ↦ 1 / (hh ^ 2 * (hh + 6 * bb))) hh * Hc = nu := by
  subst enu eHc
  have hder : HasDerivAt (fun hh ↦ 1 / (hh ^ 2 * (hh + 6 * bb))) _ hh :=
    (hasDerivAt_const _ 1).fun_div (((hasDerivAt_id' _).fun_pow 2).fun_mul ((hasDerivAt_id' _).add_const (6 * bb))) (by positivity)
  rw [hder.deriv]
  field_simp
  ring

/-- At the centre, x = 0, the expression for the second-order pressure coefficient f₂ equals −(2 − 9·bb/(2·(hh + 6·bb))). -/
theorem second_order_pressure_coefficient_at_centre (hh bb : ℝ) (hhh : 0 < hh) (hbb : 0 < bb) :
    (-(1 - 0 ^ 2) ^ 2) / 2 - (3 - 6 * bb / (hh + 6 * bb) - 1) * (1 - 0 ^ 2) * (3 - 0 ^ 2) / 4 = -(2 - 9 * bb / (2 * (hh + 6 * bb))) := by
  field_simp
  ring

/-- The compression coefficient κ = (3·nu − 1)/4 equals 2 − 9·bb/(2·(hh + 6·bb)). -/
theorem compression_coefficient_in_terms_of_gap_and_slip (hh bb nu : ℝ) (hhh : 0 < hh) (hbb : 0 < bb) (enu : nu = 3 - 6 * bb / (hh + 6 * bb)) :
    (3 * nu - 1) / 4 = 2 - 9 * bb / (2 * (hh + 6 * bb)) := by
  subst enu
  field_simp
  ring

/-- With the gap written as ss − 2·bb, the cube of the effective gap equals ss³ − 12·bb²·ss + 16·bb³, which has no term linear in bb. -/
theorem effective_gap_cubed_in_terms_of_shifted_gap (bb ss : ℝ) (hbb : 0 < bb) (hss : 0 < ss) :
    (ss - 2 * bb) ^ 2 * (ss - 2 * bb + 6 * bb) = ss ^ 3 - 12 * bb ^ 2 * ss + 16 * bb ^ 3 := by
  ring

end GasCushionUnderAnApproachingDisc
